import Mathlib

/-!
# Tangent construction for a reconstructed facet and a vicinal surface

A crystal surface can split into a flat reconstructed facet and an unreconstructed vicinal surface with parallel steps. The vicinal surface of slope p (the tangent of its tilt angle from the facet) is taken to have the free energy g1·p³ + b1·p per area projected on the facet plane, measured from the flat unreconstructed terrace. Here g1 is the coefficient of step repulsion, and b1 is the free energy per length of an isolated step divided by the step height. The slope q is a second slope of the vicinal surface. The facet is a single point at zero slope, below the unreconstructed terrace in free energy. All four quantities are positive where they occur.
-/

open Real

namespace TangentConstructionForAReconstructedFacet

/-- The tangent to the vicinal free energy curve at slope p meets the axis of zero slope at −2·g1·p³, measured from the flat unreconstructed terrace. -/
theorem tangent_intercept_at_zero_slope (p g1 b1 : ℝ) (hp : 0 < p) (hg1 : 0 < g1) (hb1 : 0 < b1) :
    g1 * p ^ 3 + b1 * p - p * deriv (fun p ↦ g1 * p ^ 3 + b1 * p) p = (-2) * g1 * p ^ 3 := by
  have hder : HasDerivAt (fun p ↦ g1 * p ^ 3 + b1 * p) _ p :=
    (((hasDerivAt_id' _).fun_pow 3).const_mul g1).fun_add ((hasDerivAt_id' _).const_mul b1)
  rw [hder.deriv]
  ring

/-- If the facet lies 2·g1·p³ below the unreconstructed terrace, the chord from the facet point to the vicinal curve at slope p has the slope 3·g1·p², apart from the isolated-step term b1. -/
theorem chord_slope_without_isolated_step_term (p g1 : ℝ) (hp : 0 < p) (hg1 : 0 < g1) :
    2 * g1 * p ^ 3 / p + g1 * p ^ 2 = 3 * g1 * p ^ 2 := by
  field_simp
  ring

/-- The vicinal free energy at slope q, minus the value at q of the tangent drawn at slope p, equals g1·(q − p)²·(q + 2p). -/
theorem vicinal_free_energy_minus_tangent (p q g1 b1 : ℝ) (hp : 0 < p) (hq : 0 < q) (hg1 : 0 < g1) (hb1 : 0 < b1) :
    g1 * q ^ 3 + b1 * q - (g1 * p ^ 3 + b1 * p) - deriv (fun p ↦ g1 * p ^ 3 + b1 * p) p * (q - p) = g1 * (q - p) ^ 2 * (q + 2 * p) := by
  have hder : HasDerivAt (fun p ↦ g1 * p ^ 3 + b1 * p) _ p :=
    (((hasDerivAt_id' _).fun_pow 3).const_mul g1).fun_add ((hasDerivAt_id' _).const_mul b1)
  rw [hder.deriv]
  ring

end TangentConstructionForAReconstructedFacet
